import Mathlib

/-!
# Electromigration in a blocked Cu/Ta line: void nucleation and saturated resistance rise

A Cu/Ta line of length L, blocked at both ends, carries core current density of magnitude j; x is the distance from the cathode. The core has resistivity rh, atomic volume W and effective charge −z·q (q: elementary charge). With hydrostatic stress σ, positive in tension, the force per atom toward the anode, z·q·rh·j + W·dσ/dx, vanishes at steady state: dσ/dx = −G, where G = z·q·rh·j/W.

A void-free line has zero mean stress; sig is the void nucleation stress. A full-section cathode void of length ell instead imposes σ(0) = 0. Its saturated length, G·L²/(2·Bs) for ell ≪ L, is taken from atom conservation; the modulus Bs is such that adding an atom fraction θ produces stress −Bs·θ. Core and liner, with resistances per unit length rm and rl, conduct in parallel; along the void only the liner conducts. The allowed relative resistance rise is fs.
-/

open Real

namespace ElectromigrationInABlockedCuTa

/-- The stress profile G·(L/2 − x) of a void-free line has the steady-state gradient −G. -/
theorem void_free_stress_has_steady_state_gradient (x L G : ℝ) (hx : 0 < x) (hL : 0 < L) (hG : 0 < G) :
    deriv (fun x ↦ G * (L / 2 - x)) x = -G := by
  have hder : HasDerivAt (fun x ↦ G * (L / 2 - x)) _ x :=
    ((hasDerivAt_id' _).const_sub (L / 2)).const_mul G
  rw [hder.deriv]
  ring

/-- At the current-length product j·L = 2·W·sig/(z·q·rh), the void-free stress profile G·(L/2 − x) equals the nucleation stress sig at the cathode, x = 0. -/
theorem void_free_cathode_stress_at_nucleation_product (L z q rh W sig : ℝ) (hL : 0 < L) (hz : 0 < z) (hq : 0 < q) (hrh : 0 < rh) (hW : 0 < W)
    (hsig : 0 < sig) :
    z * q * rh * (2 * W * sig / (z * q * rh * L)) / W * (L / 2 - 0) = sig := by
  field_simp
  ring

/-- For the stress profile σ = −G·x of a line with a cathode void, the electromigration force and the stress-gradient force on an atom sum to zero. -/
theorem force_vanishes_for_voided_line_stress (x z q rh j W : ℝ) (hx : 0 < x) (hz : 0 < z) (hq : 0 < q) (hrh : 0 < rh) (hj : 0 < j)
    (hW : 0 < W) :
    z * q * rh * j + W * deriv (fun x ↦ (-(z * q * rh * j / W)) * x) x = 0 := by
  have hder : HasDerivAt (fun x ↦ (-(z * q * rh * j / W)) * x) _ x :=
    (hasDerivAt_id' _).const_mul (-(z * q * rh * j / W))
  rw [hder.deriv]
  field_simp
  ring

/-- If the liner alone conducts over the length ell, and core and liner conduct in parallel over the remaining L − ell, the relative resistance rise over the intact line is (rl/rm)·ell/L. -/
theorem relative_resistance_rise_from_void_length (L rm rl ell : ℝ) (hL : 0 < L) (hrm : 0 < rm) (hrl : 0 < rl) (hell : 0 < ell) :
    (rl * ell + (L - ell) / (1 / rm + 1 / rl)) / (L / (1 / rm + 1 / rl)) - 1 = rl / rm * ell / L := by
  field_simp
  ring

/-- At the current-length product j·L = fs·(rm/rl)·2·W·Bs/(z·q·rh), the expression (rl/rm)·z·q·rh·j·L/(2·W·Bs) for the saturated relative resistance rise equals the allowed value fs. -/
theorem saturated_rise_equals_allowed_rise_at_limit_product (L Bs rm rl z q rh W fs : ℝ) (hL : 0 < L) (hBs : 0 < Bs) (hrm : 0 < rm) (hrl : 0 < rl)
    (hz : 0 < z) (hq : 0 < q) (hrh : 0 < rh) (hW : 0 < W) (hfs : 0 < fs) :
    rl / rm * z * q * rh * (fs * (rm / rl) * 2 * W * Bs / (z * q * rh * L)) * L / (2 * W * Bs) = fs := by
  field_simp

end ElectromigrationInABlockedCuTa
